import Mathlib

/-!
# Bohmian mechanics: continuity, stretching of the flow and the free Gaussian packet

In de Broglie–Bohm theory a particle moves with velocity v = j/n, where n = |ψ|² and j are the density and current of a wave function ψ obeying the Schrödinger equation. Throughout, t is time.

The first two theorems are dimensionless one-dimensional examples. In the first, x is position. In the second, XA stands for the velocity gradient ∂v/∂x along a trajectory, with initial value a, and XB for r times the flow's stretching factor, with r constant.

The last two concern a free one-dimensional Gaussian packet at rest. Here mass is the particle's mass m, hb is ħ, sg is the initial standard deviation σ₀ of |ψ|², tauG is the spreading time τ = 2mσ₀²/ħ, bG is the widening factor b = √(1 + (t/τ)²), and a is the particle's starting position. The trajectory X(t) = a·b is taken as given.
-/

open Real

namespace BohmianMechanicsContinuityStretchingOfThe

/-- The particular density n = (1 + 2x² + 2√2 x cos t) exp(−x²)/(2√π) and current j = −√2 sin t exp(−x²)/(2√π) satisfy the continuity equation ∂n/∂t = −∂j/∂x for x > 0 and t > 0. -/
theorem example_density_and_current_satisfy_continuity (x t : ℝ) (hx : 0 < x) (ht : 0 < t) :
    deriv (fun t ↦ (1 + 2 * x ^ 2 + 2 * √2 * x * cos t) * exp (-x ^ 2) / (2 * √π)) t = -deriv (fun x ↦ (-√2) * sin t * exp (-x ^ 2) / (2 * √π)) x := by
  have hder1 : HasDerivAt (fun t ↦ (1 + 2 * x ^ 2 + 2 * √2 * x * cos t) * exp (-x ^ 2) / (2 * √π)) _ t :=
    ((((hasDerivAt_id' _).cos.const_mul (2 * √2 * x)).const_add (1 + 2 * x ^ 2)).mul_const (exp (-x ^ 2))).div_const (2 * √π)
  have hder2 : HasDerivAt (fun x ↦ (-√2) * sin t * exp (-x ^ 2) / (2 * √π)) _ x :=
    (((hasDerivAt_id' _).fun_pow 2).fun_neg.exp.const_mul ((-√2) * sin t)).div_const (2 * √π)
  rw [hder1.deriv, hder2.deriv]
  ring

/-- For the particular velocity gradient XA = a + t, the scaled stretching factor XB = r exp(at + t²/2) satisfies d(XB)/dt = XA·XB, for positive a, r and t. -/
theorem example_stretching_rate_eq_gradient_mul_stretching (t a r XA XB : ℝ) (ht : 0 < t) (ha : 0 < a) (hr : 0 < r) (eXA : XA = a + t)
    (eXB : XB = r * exp (a * t + t ^ 2 / 2)) :
    deriv (fun t ↦ r * exp (a * t + t ^ 2 / 2)) t = XA * XB := by
  subst eXB eXA
  have hder : HasDerivAt (fun t ↦ r * exp (a * t + t ^ 2 / 2)) _ t :=
    (((hasDerivAt_id' _).const_mul a).fun_add (((hasDerivAt_id' _).fun_pow 2).div_const 2)).exp.const_mul r
  rw [hder.deriv]
  ring

/-- For a > 0 and t > 0, the trajectory X(t) = a √(1 + (ħt/(2mσ₀²))²) has the velocity dX/dt = (a/τ)(t/τ)/b. -/
theorem gaussian_trajectory_velocity (t a mass hb sg tauG bG : ℝ) (ht : 0 < t) (ha : 0 < a) (hmass : 0 < mass) (hhb : 0 < hb)
    (hsg : 0 < sg) (etauG : tauG = 2 * mass * sg ^ 2 / hb) (ebG : bG = √(1 + (t / tauG) ^ 2)) :
    deriv (fun t ↦ a * √(1 + (hb * t / (2 * mass * sg ^ 2)) ^ 2)) t = a / tauG * (t / tauG) / bG := by
  subst ebG etauG
  have hder : HasDerivAt (fun t ↦ a * √(1 + (hb * t / (2 * mass * sg ^ 2)) ^ 2)) _ t :=
    ((((((hasDerivAt_id' _).const_mul hb).div_const (2 * mass * sg ^ 2)).fun_pow 2).const_add 1).sqrt (by positivity)).const_mul a
  rw [hder.deriv]
  grind

/-- The mass times the spreading speed σ₀/τ equals ħ/(2σ₀), the expression for the momentum width of the Gaussian packet. -/
theorem mass_mul_spreading_speed_eq_momentum_width (mass hb sg tauG : ℝ) (hmass : 0 < mass) (hhb : 0 < hb) (hsg : 0 < sg)
    (etauG : tauG = 2 * mass * sg ^ 2 / hb) :
    mass * sg / tauG = hb / (2 * sg) := by
  subst etauG
  field_simp

end BohmianMechanicsContinuityStretchingOfThe
